import Mathlib

/-!
# Stress relaxation of a thin film by thermally activated glide

A thin metal film on a rigid substrate is held at constant temperature under equibiaxial tensile stress, initially z0, and relaxes by forward glide alone. The plastic strain rate at stress σ is ns · exp(−(qs − vs·σ)/ks), where ns is the constant prefactor, qs the barrier at zero stress, vs the activation volume conjugate to the film stress, and ks the thermal energy (Boltzmann constant times absolute temperature). The initial rate is r0s. With the biaxial modulus ms and the hold time tt, the dimensionless hold time is qq = ms·vs·r0s·tt/ks. The integrated relaxation law is a premise: the stress drop during the hold is Ds = (ks/vs) · log(1 + qq), and the stress at its end is z0 − Ds.
-/

open Real

namespace StressRelaxationOfAThinFilm

/-- The derivative of the stress at the end of the hold with respect to the initial stress, at fixed temperature and hold time, is 1/(1 + qq). -/
theorem deriv_final_stress_wrt_initial_stress (tt ms vs ks z0 ns qs r0s qq : ℝ) (htt : 0 < tt) (hms : 0 < ms) (hvs : 0 < vs)
    (hks : 0 < ks) (hz0 : 0 < z0) (hns : 0 < ns) (hqs : 0 < qs)
    (er0s : r0s = ns * exp ((-(qs - vs * z0)) / ks)) (eqq : qq = ms * vs * r0s * tt / ks) :
    deriv (fun z0 ↦ z0 - ks / vs * log (1 + ms * vs * (ns * exp ((-(qs - vs * z0)) / ks)) * tt / ks)) z0 = 1 / (1 + qq) := by
  subst eqq er0s
  have hder : HasDerivAt (fun z0 ↦ z0 - ks / vs * log (1 + ms * vs * (ns * exp ((-(qs - vs * z0)) / ks)) * tt / ks)) _ z0 :=
    (hasDerivAt_id' _).fun_sub (((((((((((hasDerivAt_id' _).const_mul vs).const_sub qs).fun_neg.div_const ks).exp.const_mul ns).const_mul (ms * vs)).mul_const tt).div_const ks).const_add 1).log (by positivity)).const_mul (ks / vs))
  rw [hder.deriv]
  field_simp
  ring

/-- The thermal energy times the derivative of the stress drop with respect to the thermal energy, at fixed initial stress and hold time, equals Ds + qq/(1 + qq) · (qs/vs − z0 − ks/vs). -/
theorem thermal_energy_mul_deriv_stress_drop (tt ms vs ks z0 ns qs r0s qq Ds : ℝ) (htt : 0 < tt) (hms : 0 < ms) (hvs : 0 < vs)
    (hks : 0 < ks) (hz0 : 0 < z0) (hns : 0 < ns) (hqs : 0 < qs)
    (er0s : r0s = ns * exp ((-(qs - vs * z0)) / ks)) (eqq : qq = ms * vs * r0s * tt / ks)
    (eDs : Ds = ks / vs * log (1 + qq)) :
    ks * deriv (fun ks ↦ ks / vs * log (1 + ms * vs * (ns * exp ((-(qs - vs * z0)) / ks)) * tt / ks)) ks = Ds + qq / (1 + qq) * (qs / vs - z0 - ks / vs) := by
  subst eDs eqq er0s
  have hder : HasDerivAt (fun ks ↦ ks / vs * log (1 + ms * vs * (ns * exp ((-(qs - vs * z0)) / ks)) * tt / ks)) _ ks :=
    ((hasDerivAt_id' _).div_const vs).fun_mul ((((((((hasDerivAt_const _ (-(qs - vs * z0))).fun_div (hasDerivAt_id' _) (by positivity)).exp.const_mul ns).const_mul (ms * vs)).mul_const tt).fun_div (hasDerivAt_id' _) (by positivity)).const_add 1).log (by positivity))
  rw [hder.deriv]
  field_simp
  ring

end StressRelaxationOfAThinFilm
